import Mathlib

/-!
# Slater's configuration-average energy: pairs within a subshell and the terms of oxygen 2p⁴

Nonrelativistic electrons move around a fixed nucleus, with one radial function per subshell. The configuration-average energy weights all Slater determinants of a configuration equally. Fᵏ denotes a subshell's radial Slater integrals.

In the first theorem, lq is the orbital quantum number l of a subshell with g = 4l + 2 spin orbitals, Xa is F⁰, and Xb is the sum of Aₖ Fᵏ over k > 0. Here Aₖ is the squared 3j symbol (l k l; 0 0 0), with A₀ = 1/(2l + 1).

In the second theorem, Xa is instead f = F²(2p,2p)/25 for oxygen 1s²2s²2p⁴. The terms ³P, ¹D and ¹S, with 9, 5 and 1 states, are taken to lie at −15f, −9f and 0 relative to E₀. This constant collects the one-electron energies, all pairs involving an s electron, and 6F⁰(2p,2p).
-/

open Real

namespace SlaterSConfigurationAverageEnergyPairs

/-- For positive l, F⁰ and Xb, the mean pair energy within a subshell, written as g/(g − 1) times the direct part F⁰ minus the exchange part (F⁰/(2l + 1) + Xb)/2, equals F⁰ − (2l + 1)/(4l + 1) · Xb. -/
theorem mean_pair_energy_within_subshell (lq Xa Xb : ℝ) (hlq : 0 < lq) (hXa : 0 < Xa) (hXb : 0 < Xb) :
    (4 * lq + 2) / (4 * lq + 1) * (Xa - (Xa / (2 * lq + 1) + Xb) / 2) = Xa - (2 * lq + 1) / (4 * lq + 1) * Xb := by
  field_simp
  ring

/-- The mean of nine ³P states at −15f, five ¹D states at −9f and one ¹S state at 0 is −12f, with all energies measured from E₀. -/
theorem weighted_mean_of_oxygen_2p4_term_energies (Xa : ℝ) (hXa : 0 < Xa) :
    (9 * ((-15) * Xa) + 5 * ((-9) * Xa)) / 15 = (-12) * Xa := by
  ring

end SlaterSConfigurationAverageEnergyPairs
